import Mathlib

/-!
# Spin scattering of conduction electrons by rare-earth ions

Conduction electrons in a metal scatter from the magnetic moments of rare-earth ions through a coupling proportional to s·S, where s is the spin of an electron (quantum number 1/2) and S that of an ion, both in units of ħ. All spin states are equally occupied. The ion has the spin quantum number sp and the orbital quantum number Ls; its total angular momentum J is taken in the case J = Ls + sp, with the Landé factor g.

The electrons form a degenerate free gas. Here hb is the reduced Planck constant ħ, m0 the electron mass, Ef the Fermi energy, kE the Fermi wave number and nE the number of electrons per volume, both spin directions together. NE is the density of states per volume and spin direction at the Fermi energy, the derivative of kE³/(6π²) with respect to Ef.
-/

open Real

namespace SpinScatteringOfConductionElectronsBy

/-- The mean of (s·S)² is sp(sp + 1)/4 when the values sp/2 and −(sp + 1)/2 of s·S occur in 2sp + 2 and 2sp states. -/
theorem mean_square_spin_coupling (sp : ℝ) (hsp : 0 < sp) :
    ((2 * sp + 2) * (sp / 2) ^ 2 + 2 * sp * ((sp + 1) / 2) ^ 2) / (2 * (2 * sp + 1)) = sp * (sp + 1) / 4 := by
  field_simp
  ring

/-- For free electrons, the density of states per spin direction at the Fermi energy is 3nE/(4Ef). -/
theorem density_of_states_at_fermi_energy (hb m0 Ef NE kE nE : ℝ) (hhb : 0 < hb) (hm0 : 0 < m0) (hEf : 0 < Ef)
    (eNE : NE = deriv (fun Ef ↦ (√(2 * m0 * Ef) / hb) ^ 3 / (6 * π ^ 2)) Ef)
    (ekE : kE = √(2 * m0 * Ef) / hb) (enE : nE = kE ^ 3 / (3 * π ^ 2)) :
    NE = 3 * nE / (4 * Ef) := by
  subst enE ekE eNE
  have hder : HasDerivAt (fun Ef ↦ (√(2 * m0 * Ef) / hb) ^ 3 / (6 * π ^ 2)) _ Ef :=
    (((((hasDerivAt_id' _).const_mul (2 * m0)).sqrt (by positivity)).div_const hb).fun_pow 3).div_const (6 * π ^ 2)
  rw [hder.deriv]
  grind

/-- For J = Ls + sp, with g from the Landé formula, the de Gennes factor (g − 1)²J(J + 1) equals sp²(J + 1)/J. -/
theorem de_gennes_factor_for_parallel_spin_and_orbit (sp Ls : ℝ) (hsp : 0 < sp) (hLs : 0 < Ls) :
    (1 / 2 + (sp * (sp + 1) - Ls * (Ls + 1)) / (2 * (Ls + sp) * (Ls + sp + 1))) ^ 2 * (Ls + sp) * (Ls + sp + 1) = sp ^ 2 * (Ls + sp + 1) / (Ls + sp) := by
  field_simp
  ring

end SpinScatteringOfConductionElectronsBy
